import Mathlib

/-!
# Algebraic identities for the B05 model: exchange-hole potential and site occupations

The B05 model of nondynamic correlation fits the exchange hole by −Na³exp(−at)/(8π), with normalisation N, decay constant a and distance t from its centre. At wave number k, its Fourier transform is −Na⁴/(k²+a²)²; multiplying by 4π/k² gives the transform of its Coulomb potential.

Consider infinitely distant sites, each carrying one hydrogen 1s orbital, in which two electrons repel with energy K. The probabilities of α and β occupation of a site are pa and pb; they equal the fitted normalisations. Correlation removes a fraction ff of the independent-spin double occupancy, leaving the double-occupancy probability d = (1−ff)·pa·pb. The model takes ff = min((1−pa)/pb, (1−pb)/pa, 1). In dissociated H₂⁺, the single α electron has weights pa and 1−pa on the two atoms.
-/

open Real

namespace AlgebraicIdentitiesForTheBModel

/-- For positive a and k, the expression a⁴/(k²(k²+a²)²), which is the Fourier transform of the model hole's potential divided by −4πN, has the partial fractions 1/k² − 1/(k²+a²) − a²/(k²+a²)². -/
theorem hole_potential_transform_partial_fractions (a k : ℝ) (ha : 0 < a) (hk : 0 < k) :
    a ^ 4 / (k ^ 2 * (k ^ 2 + a ^ 2) ^ 2) = 1 / k ^ 2 - 1 / (k ^ 2 + a ^ 2) - a ^ 2 / (k ^ 2 + a ^ 2) ^ 2 := by
  field_simp
  ring

/-- With d = (1−ff)·pa·pb, the covariance of the α occupation with the total site population, written as (pa−d) + 2d − pa(pa+pb), equals pa(1−pa−ff·pb). -/
theorem covariance_of_alpha_occupation_and_site_population (pa pb ff : ℝ) (hpa : 0 < pa) (hpb : 0 < pb) (hff : 0 < ff) :
    pa - (1 - ff) * pa * pb + 2 * (1 - ff) * pa * pb - pa * (pa + pb) = pa * (1 - pa - ff * pb) := by
  ring

/-- For dissociated H₂⁺, in units of K, the Hartree energy (pa²+(1−pa)²)/2 and the energy −1/2 of a hole rescaled to unit norm on each atom add up to −pa(1−pa). -/
theorem h2_plus_energy_shift_with_hole_rescaled_to_unit_norm (pa : ℝ) (hpa : 0 < pa) :
    (pa ^ 2 + (1 - pa) ^ 2) / 2 - 1 / 2 = (-pa) * (1 - pa) := by
  ring

/-- When the removed fraction of double occupancy is (1−pa)/pb, the expression 1−pa−pb+d for the probability of an empty site equals (1−pa)(1−pa−pb). -/
theorem empty_site_probability_factorisation (pa pb : ℝ) (hpa : 0 < pa) (hpb : 0 < pb) :
    1 - pa - pb + (1 - (1 - pa) / pb) * pa * pb = (1 - pa) * (1 - pa - pb) := by
  field_simp
  ring

end AlgebraicIdentitiesForTheBModel
